import Mathlib

/-!
# Algebraic steps toward the first hyperpolarizability of a cubic anharmonic oscillator

A charged particle in a uniform electric field has the unperturbed Hamiltonian p²/(2·Ms) + ½·Ms·ws²·x² + gs·x³/6, with mass Ms, harmonic angular frequency ws and cubic coefficient gs; hb is ħ. Setting x = ls·X with the length ls = √(hb/(2·Ms·ws)) turns the cubic term into lams·hb·ws·X³, where lams = gs·ls³/(6·hb·ws).

For fields of positive angular frequencies ω₁ and ω₂, put n1 = ω₁/ws, n2 = ω₂/ws and n3 = −(ω₁ + ω₂)/ws. To first order in gs, the first hyperpolarizability is proportional to the sum, over all permutations of (n1, n2, n3), of

−12/[(1 + n1)(1 − n3)] + 4/[(1 + n1)(2 − n3)] + 4/[(2 + n1)(1 − n3)].

This expression is taken as given. The abbreviations are Pp = (1 + n1)(1 + n2)(1 + n3), Pm = (1 − n1)(1 − n2)(1 − n3) and Kk = n1·n2 + n2·n3 + n3·n1.
-/

open Real

namespace AlgebraicStepsTowardTheFirstHyperpolarizability

/-- For positive gs, Ms, ws and hb, the coefficient gs·ls/(2·Ms), which multiplies −X² in the equation of motion for X, equals 6·lams·ws². -/
theorem quadratic_force_coefficient_in_terms_of_dimensionless_coupling (gs Ms ws hb ls lams : ℝ) (hgs : 0 < gs) (hMs : 0 < Ms) (hws : 0 < ws) (hhb : 0 < hb)
    (els : ls = √(hb / (2 * Ms * ws))) (elams : lams = gs * ls ^ 3 / (6 * hb * ws)) :
    gs * ls / (2 * Ms) = 6 * lams * ws ^ 2 := by
  subst elams els
  grind

/-- For positive n1, n2 and n3 = −n1 − n2, the two hyperpolarizability terms 4/[(1 + n1)(2 − n3)] and 4/[(1 + n2)(2 − n3)] add to 4/[(1 + n1)(1 + n2)], so their shared denominator factor 2 − n3 cancels. -/
theorem shared_denominator_cancels_in_permutation_pair (n1 n2 n3 : ℝ) (hn1 : 0 < n1) (hn2 : 0 < n2) (hne : (1 + n1) * (2 - n3) ≠ 0)
    (hne1 : (1 + n2) * (2 - n3) ≠ 0) (en3 : n3 = (-n1) - n2) :
    4 / ((1 + n1) * (2 - n3)) + 4 / ((1 + n2) * (2 - n3)) = 4 / ((1 + n1) * (1 + n2)) := by
  subst en3
  grind

/-- For positive n1, n2 and n3 = −n1 − n2, the products Pp and Pm add to 2(1 + Kk), where Kk is the sum of the pairwise products of the three reduced frequencies. -/
theorem sum_of_frequency_products_eq_two_mul_one_add_pair_sum (n1 n2 n3 Kk Pm Pp : ℝ) (hn1 : 0 < n1) (hn2 : 0 < n2) (en3 : n3 = (-n1) - n2)
    (eKk : Kk = n1 * n2 + n2 * n3 + n3 * n1) (ePm : Pm = (1 - n1) * (1 - n2) * (1 - n3))
    (ePp : Pp = (1 + n1) * (1 + n2) * (1 + n3)) :
    Pp + Pm = 2 * (1 + Kk) := by
  subst ePp ePm eKk en3
  ring

end AlgebraicStepsTowardTheFirstHyperpolarizability
